import Mathlib

/-!
# Dopant exchange between two cells with segregation

Two neighbouring cells of widths h1 and h2 exchange a dopant across their interface. The flux from cell 1 to cell 2 is k times (concentration in cell 1 − m times concentration in cell 2), with the constant transfer coefficient k (a velocity) and the constant, dimensionless segregation coefficient m. There is no other flux.

C1 and C2 are the initial concentrations in cells 1 and 2, as cell averages in atoms per volume, and t is the time since the start. P1 and P2 are the concentrations at time t, given by explicit formulas: each is an equilibrium value plus or minus a term that decays exponentially at the rate Rs = k(1/h1 + m/h2). D = h2 + m·h1 is the common denominator in these formulas. The widths, both coefficients, the initial concentrations and t are positive.
-/

open Real

namespace DopantExchangeBetweenTwoCellsWith

/-- The explicit formula for the concentration in cell 1 satisfies the rate equation of this cell: its time derivative at t is −k(P1 − m·P2)/h1. -/
theorem cell1_concentration_satisfies_rate_equation (h1 h2 k m C1 C2 t D Rs P1 P2 : ℝ) (hh1 : 0 < h1) (hh2 : 0 < h2) (hk : 0 < k)
    (hm : 0 < m) (hC1 : 0 < C1) (hC2 : 0 < C2) (ht : 0 < t) (eD : D = h2 + m * h1)
    (eRs : Rs = k * (1 / h1 + m / h2))
    (eP1 : P1 = m * (h1 * C1 + h2 * C2) / D + h2 * (C1 - m * C2) * exp ((-Rs) * t) / D)
    (eP2 : P2 = (h1 * C1 + h2 * C2) / D - h1 * (C1 - m * C2) * exp ((-Rs) * t) / D) :
    deriv (fun t ↦ m * (h1 * C1 + h2 * C2) / (h2 + m * h1) + h2 * (C1 - m * C2) * exp ((-(k * (1 / h1 + m / h2))) * t) / (h2 + m * h1)) t = (-k) * (P1 - m * P2) / h1 := by
  subst eP2 eP1 eRs eD
  have hder : HasDerivAt (fun t ↦ m * (h1 * C1 + h2 * C2) / (h2 + m * h1) + h2 * (C1 - m * C2) * exp ((-(k * (1 / h1 + m / h2))) * t) / (h2 + m * h1)) _ t :=
    ((((hasDerivAt_id' _).const_mul (-(k * (1 / h1 + m / h2)))).exp.const_mul (h2 * (C1 - m * C2))).div_const (h2 + m * h1)).const_add (m * (h1 * C1 + h2 * C2) / (h2 + m * h1))
  rw [hder.deriv]
  field_simp
  ring

/-- The explicit formula for the concentration in cell 2 satisfies the rate equation of this cell: its time derivative at t is k(P1 − m·P2)/h2. -/
theorem cell2_concentration_satisfies_rate_equation (h1 h2 k m C1 C2 t D Rs P1 P2 : ℝ) (hh1 : 0 < h1) (hh2 : 0 < h2) (hk : 0 < k)
    (hm : 0 < m) (hC1 : 0 < C1) (hC2 : 0 < C2) (ht : 0 < t) (eD : D = h2 + m * h1)
    (eRs : Rs = k * (1 / h1 + m / h2))
    (eP1 : P1 = m * (h1 * C1 + h2 * C2) / D + h2 * (C1 - m * C2) * exp ((-Rs) * t) / D)
    (eP2 : P2 = (h1 * C1 + h2 * C2) / D - h1 * (C1 - m * C2) * exp ((-Rs) * t) / D) :
    deriv (fun t ↦ (h1 * C1 + h2 * C2) / (h2 + m * h1) - h1 * (C1 - m * C2) * exp ((-(k * (1 / h1 + m / h2))) * t) / (h2 + m * h1)) t = k * (P1 - m * P2) / h2 := by
  subst eP2 eP1 eRs eD
  have hder : HasDerivAt (fun t ↦ (h1 * C1 + h2 * C2) / (h2 + m * h1) - h1 * (C1 - m * C2) * exp ((-(k * (1 / h1 + m / h2))) * t) / (h2 + m * h1)) _ t :=
    ((((hasDerivAt_id' _).const_mul (-(k * (1 / h1 + m / h2)))).exp.const_mul (h1 * (C1 - m * C2))).div_const (h2 + m * h1)).const_sub ((h1 * C1 + h2 * C2) / (h2 + m * h1))
  rw [hder.deriv]
  field_simp
  ring

end DopantExchangeBetweenTwoCellsWith
